import Mathlib

/-!
# Fermi energy and work function cusps of an ultrathin metal film

Independent electrons of mass ms fill a film of thickness L between hard walls, at zero temperature and fixed density n = kF³/(3π²); kF is the bulk Fermi wave number and hb is ħ. The reduced thickness is x = kF·L/π, and the bulk Fermi energy is E_b = hb²·kF²/(2·ms). With M subbands occupied, electron counting gives the Fermi energy E_F = π·hb²·n·L/(ms·M) + π²·hb²·(M+1)(2M+1)/(12·ms·L²). Its reduced form is ε_M(x) = 2x/(3M) + (M+1)(2M+1)/(6x²). Subband J ≥ 2 opens at x = x_J, where x_J³ = J(J−1)(4J+1)/4, and x_1 = 0. The work function is W = V₀ − E_F, with a fixed vacuum level V₀. The expressions for E_F, x_J and the slopes of W at an opening are taken as given. The theorems treat M and J as positive real numbers.
-/

open Real

namespace FermiEnergyAndWorkFunctionCusps

/-- With n = kF³/(3π²) and L = πx/kF, the Fermi energy for M occupied subbands equals the bulk Fermi energy E_b times ε_M(x). -/
theorem fermi_energy_in_reduced_units (x kF hb ms M : ℝ) (hx : 0 < x) (hkF : 0 < kF) (hhb : 0 < hb) (hms : 0 < ms) (hM : 0 < M) :
    π * hb ^ 2 * (kF ^ 3 / (3 * π ^ 2)) * (π * x / kF) / (ms * M) + π ^ 2 * hb ^ 2 * (M + 1) * (2 * M + 1) / (12 * ms * (π * x / kF) ^ 2) = hb ^ 2 * kF ^ 2 / (2 * ms) * (2 * x / (3 * M) + (M + 1) * (2 * M + 1) / (6 * x ^ 2)) := by
  field_simp
  ring

/-- The cube J(J−1)(4J+1)/4 of the reduced thickness at which subband J opens equals J³·(1 − 3/(4J) − 1/(4J²)). -/
theorem opening_thickness_cubed_factored (J : ℝ) (hJ : 0 < J) :
    J ^ 3 * (1 - 3 / (4 * J) - 1 / (4 * J ^ 2)) = J * (J - 1) * (4 * J + 1) / 4 := by
  field_simp
  ring

/-- At fixed M and for x > 0, the derivative of the reduced Fermi energy ε_M with respect to x is 2/(3M) − (M+1)(2M+1)/(3x³). -/
theorem reduced_fermi_energy_derivative (x M : ℝ) (hx : 0 < x) (hM : 0 < M) :
    deriv (fun x ↦ 2 * x / (3 * M) + (M + 1) * (2 * M + 1) / (6 * x ^ 2)) x = 2 / (3 * M) - (M + 1) * (2 * M + 1) / (3 * x ^ 3) := by
  have hder : HasDerivAt (fun x ↦ 2 * x / (3 * M) + (M + 1) * (2 * M + 1) / (6 * x ^ 2)) _ x :=
    (((hasDerivAt_id' _).const_mul 2).div_const (3 * M)).fun_add ((hasDerivAt_const _ ((M + 1) * (2 * M + 1))).fun_div (((hasDerivAt_id' _).fun_pow 2).const_mul 6) (by positivity))
  rw [hder.deriv]
  field_simp
  ring

/-- At the opening of subband J, the slope dW/dL on the thick side, (3J+1)/(J(J−1)(4J+1)), minus the slope on the thin side, −1/((J−1)(4J+1)), equals 1/(J(J−1)). All slopes are in units of 3π·hb²·n/ms. -/
theorem work_function_slope_jump_at_opening (J : ℝ) (hJ : 0 < J) (hne : J * (J - 1) * (4 * J + 1) ≠ 0)
    (hne1 : (J - 1) * (4 * J + 1) ≠ 0) (hne2 : J * (J - 1) ≠ 0) :
    (3 * J + 1) / (J * (J - 1) * (4 * J + 1)) + 1 / ((J - 1) * (4 * J + 1)) = 1 / (J * (J - 1)) := by
  field_simp
  ring

/-- The value M(M+1)(2M+1)/2 of x³ at which the slope of ε_M vanishes exceeds x_M³, its value at the start of the branch with M occupied subbands, by 3M(3M+1)/4. -/
theorem stationary_point_cubed_minus_branch_start_cubed (M : ℝ) (hM : 0 < M) :
    M * (M + 1) * (2 * M + 1) / 2 - M * (M - 1) * (4 * M + 1) / 4 = 3 * M * (3 * M + 1) / 4 := by
  ring

/-- The value (M+1)M(4M+5)/4 of x³ at which subband M+1 opens exceeds the value M(M+1)(2M+1)/2 at which the slope of ε_M vanishes by 3M(M+1)/4. -/
theorem branch_end_cubed_minus_stationary_point_cubed (M : ℝ) (hM : 0 < M) :
    (M + 1) * M * (4 * M + 5) / 4 - M * (M + 1) * (2 * M + 1) / 2 = 3 * M * (M + 1) / 4 := by
  ring

/-- With s = x − M, the term 2x/(3M) of ε_M, the mean height of the Fermi level above the occupied subband bottoms in units of E_b, equals (2/3)·(1 + s/x + s²/x² + s³/(Mx²)). -/
theorem mean_fermi_height_in_terms_of_offset (x M : ℝ) (hx : 0 < x) (hM : 0 < M) :
    2 * x / (3 * M) = 2 / 3 * (1 + (x - M) / x + (x - M) ^ 2 / x ^ 2 + (x - M) ^ 3 / (M * x ^ 2)) := by
  field_simp
  ring

/-- With s = x − M, the term (M+1)(2M+1)/(6x²) of ε_M, the mean energy of the occupied subband bottoms in units of E_b, equals 1/3 + (3 − 4s)/(6x) + (2s² − 3s + 1)/(6x²). -/
theorem mean_subband_bottom_in_terms_of_offset (x M : ℝ) (hx : 0 < x) (hM : 0 < M) :
    (M + 1) * (2 * M + 1) / (6 * x ^ 2) = 1 / 3 + (3 - 4 * (x - M)) / (6 * x) + (2 * (x - M) ^ 2 - 3 * (x - M) + 1) / (6 * x ^ 2) := by
  field_simp
  ring

/-- With s = x − M, the reduced Fermi energy ε_M(x) is exactly the sum of the bulk value 1, the smooth term 1/(2x) and the remainder [(s − 1/4)² + 5/48 + 2s³/(3M)]/x². -/
theorem reduced_fermi_energy_as_bulk_plus_smooth_term_plus_remainder (x M : ℝ) (hx : 0 < x) (hM : 0 < M) :
    2 * x / (3 * M) + (M + 1) * (2 * M + 1) / (6 * x ^ 2) = 1 + 1 / (2 * x) + ((x - M - 1 / 4) ^ 2 + 5 / 48 + 2 * (x - M) ^ 3 / (3 * M)) / x ^ 2 := by
  field_simp
  ring

end FermiEnergyAndWorkFunctionCusps
